import Mathlib

/-!
# Orbit equation for resonantly driven Li⁺ in two-orbital adiabatic exact exchange

Both electrons of Li⁺ occupy one Kohn–Sham orbital c_a·a + c_b·b, with a of 1s and b of 2p type, in adiabatic exact exchange (atomic units). A field F cos ω₀t drives the transition resonantly, and the rotating-wave approximation is made. The symbol p is the population |c_b|², and Q = conj(c_a)·c_b·exp(iω₀t), so |Q|² = p(1−p). Om is the Rabi frequency Ω = Fd, with d the transition dipole. LL is the coefficient Λ in the field-free transition frequency ω₀ + Λp. The equations of motion give dp/dt = −(Ω/√2) Im Q and conserve Λp²/2 + (Ω/√2) Re Q, which is zero on the orbit through the ground state. The symbol pt is a second population value, for example the turning point of this orbit. Om, LL, p and pt are taken positive. The theorems are algebraic identities for this orbit.
-/

open Real

namespace OrbitEquationForResonantlyDrivenLi

/-- The expression (Ω²/2)(p(1−p) − (Re Q)²) for (dp/dt)², with Re Q = −(Λp²/2)/(Ω/√2) inserted, equals Ω²p(1−p)/2 − Λ²p⁴/4. -/
theorem squared_population_rate_on_ground_state_orbit (Om p LL : ℝ) (hOm : 0 < Om) (hp : 0 < p) (hLL : 0 < LL) :
    Om ^ 2 / 2 * (p * (1 - p) - (LL * p ^ 2 / 2 / (Om / √2)) ^ 2) = Om ^ 2 * p * (1 - p) / 2 - LL ^ 2 * p ^ 4 / 4 := by
  field_simp
  rw [Real.sq_sqrt (by positivity)]
  ring

/-- The expression Ω²(1−p)/2 − Λ²p³/4 for (dp/dt)²/p, minus its value at pt, equals (pt − p)(Ω²/2 + Λ²(pt² + pt·p + p²)/4). -/
theorem squared_rate_over_population_difference_factorises (Om p pt LL : ℝ) (hOm : 0 < Om) (hp : 0 < p) (hpt : 0 < pt) (hLL : 0 < LL) :
    Om ^ 2 * (1 - p) / 2 - LL ^ 2 * p ^ 3 / 4 - (Om ^ 2 * (1 - pt) / 2 - LL ^ 2 * pt ^ 3 / 4) = (pt - p) * (Om ^ 2 / 2 + LL ^ 2 * (pt ^ 2 + pt * p + p ^ 2) / 4) := by
  ring

end OrbitEquationForResonantlyDrivenLi
